import Mathlib

/-!
# Temperature dependence of GaP growth from GaCl and P₄

GaP grows by the reversible reaction GaCl + ¼ P₄ + ½ H₂ ⇌ GaP + HCl. The gases are ideal, their pressures at the surface are fixed, and the reaction enthalpy, reaction entropy and forward activation energy are constant. The net growth rate, forward minus backward, is modelled as A·exp(−a·x)·(1 − exp(−b·(x − y))) with a constant prefactor A.

Here x is the inverse temperature 1/T, and y is the inverse of the temperature at which deposition and etching balance. With the gas constant R₀, a = E/R₀ and b = H/R₀, where E is the forward activation energy and H > 0 is the heat released, both per mole of GaP. The inverse temperature of fastest growth is xm = y + log(1 + b/a)/b, with the natural logarithm.
-/

open Real

namespace TemperatureDependenceOfGapGrowthFrom

/-- The net growth rate divided by its prefactor A has the derivative exp(−a·x)·((a + b)·exp(−b·(x − y)) − a) with respect to the inverse temperature x. -/
theorem deriv_growth_rate_div_prefactor_wrt_inverse_temperature (a b x y : ℝ) (ha : 0 < a) (hb : 0 < b) (hx : 0 < x) (hy : 0 < y) :
    deriv (fun x ↦ exp ((-a) * x) * (1 - exp ((-b) * (x - y)))) x = exp ((-a) * x) * ((a + b) * exp ((-b) * (x - y)) - a) := by
  have hder : HasDerivAt (fun x ↦ exp ((-a) * x) * (1 - exp ((-b) * (x - y)))) _ x :=
    ((hasDerivAt_id' _).const_mul (-a)).exp.fun_mul ((((hasDerivAt_id' _).sub_const y).const_mul (-b)).exp.const_sub 1)
  rw [hder.deriv]
  ring

/-- The temperature of fastest growth, given by 1/(y + log(1 + b/a)/b), has the derivative 1/(xm²·a·(a + b)) with respect to a = E/R₀ at fixed b and y. -/
theorem deriv_optimal_temperature_wrt_activation_energy_div_gas_constant (a b y xm : ℝ) (ha : 0 < a) (hb : 0 < b) (hy : 0 < y) (hne : y + log (1 + b / a) / b ≠ 0)
    (hne1 : xm ^ 2 * a * (a + b) ≠ 0) (exm : xm = y + log (1 + b / a) / b) :
    deriv (fun a ↦ 1 / (y + log (1 + b / a) / b)) a = 1 / (xm ^ 2 * a * (a + b)) := by
  subst exm
  have hder : HasDerivAt (fun a ↦ 1 / (y + log (1 + b / a) / b)) _ a :=
    (hasDerivAt_const _ 1).fun_div ((((((hasDerivAt_const _ b).fun_div (hasDerivAt_id' _) (by positivity)).const_add 1).log (by positivity)).div_const b).const_add y) hne
  rw [hder.deriv]
  field_simp
  ring

end TemperatureDependenceOfGapGrowthFrom
